import Mathlib

/-!
# Product build-up and etchant consumption in silicon trench etching

Silicon is etched through the open areas of a mask, in contact with a well-mixed gas.

Etch product: src is its constant generation rate per gas volume, tl its lifetime in the gas, tt the time since etching began without product, and nt its density at tt.

Etchant, in steady state: Gs is its generation rate per gas volume, tF its lifetime against losses other than etching, nF its density, and nu the number of etchant atoms used per silicon atom. The wafer has area As and open fraction ft, the gas has volume Vs, and silicon has Ns atoms per volume. The etch rate Rload (depth per time) obeys Rload·Ns = ks·nF with constant ks. The open fraction scale is fL = Vs/(nu·ks·As·tF), and x = ft/fL. Etching consumes the share x/(1 + x) of the generated etchant.
-/

open Real

namespace ProductBuildUpAndEtchantConsumption

/-- The product density src·tl·(1 − exp(−tt/tl)) changes in time at the generation rate src minus the loss rate nt/tl. -/
theorem product_density_satisfies_balance (src tl tt nt : ℝ) (hsrc : 0 < src) (htl : 0 < tl) (htt : 0 < tt)
    (ent : nt = src * tl * (1 - exp ((-tt) / tl))) :
    deriv (fun tt ↦ src * tl * (1 - exp ((-tt) / tl))) tt = src - nt / tl := by
  subst ent
  have hder : HasDerivAt (fun tt ↦ src * tl * (1 - exp ((-tt) / tl))) _ tt :=
    (((hasDerivAt_id' _).fun_neg.div_const tl).exp.const_sub 1).const_mul (src * tl)
  rw [hder.deriv]
  field_simp
  ring

/-- For the etch rate Rload = (ks·Gs·tF/Ns)/(1 + ft/fL), the etchant lost with lifetime tF and the etchant used by etching add up to the generation rate Gs. -/
theorem loaded_etch_rate_satisfies_etchant_balance (ft Gs tF nu ks As Vs Ns fL Rload nF : ℝ) (hft : 0 < ft) (hGs : 0 < Gs) (htF : 0 < tF)
    (hnu : 0 < nu) (hks : 0 < ks) (hAs : 0 < As) (hVs : 0 < Vs) (hNs : 0 < Ns)
    (efL : fL = Vs / (nu * ks * As * tF))
    (eRload : Rload = ks * Gs * tF / Ns / (1 + ft / fL)) (enF : nF = Rload * Ns / ks) :
    nF / tF + nu * ft * As * ks * nF / Vs = Gs := by
  subst enF eRload efL
  field_simp

/-- Doubling the open fraction at fixed fL multiplies the share of etchant consumed by etching, x/(1 + x), by 2(1 + x)/(1 + 2x). -/
theorem etching_share_ratio_on_doubling_open_fraction (x : ℝ) (hx : 0 < x) :
    2 * x / (1 + 2 * x) / (x / (1 + x)) = 2 * (1 + x) / (1 + 2 * x) := by
  field_simp

end ProductBuildUpAndEtchantConsumption
